import Mathlib

/-!
# The Bixon–Jortner model: line weights, level density and first recurrence

A bright state at energy zero couples, with constant matrix element a > 0, to an infinite symmetric ladder of mutually uncoupled dark levels kb (k integer, spacing b > 0). There is no emission and there are no collisions. Put Γ = 2πa²/b. En is an energy, taken positive in the theorems. Eigenvalues satisfy cot(πEn/b) = b·En/(πa²); equivalently, the counting function N(En) = En/b + arctan(2En/Γ)/π − 1/2 is an integer. Normalisation gives an eigenstate the bright-state weight 1/[1 + (πa/b)²(1 + cot²(πEn/b))].

For a molecule prepared in the bright state, t is time, g = Γ/ħ the population decay rate and T = 2πħ/b the recurrence time. The survival amplitude A equals exp(−gt/2) for 0 ≤ t ≤ T and obeys the delay equation dA/dt = −(g/2)A(t) − gA(t − T) for T < t < 2T.
-/

open Real

namespace TheBixonJortnerModelLineWeights

/-- With the cotangent replaced by b·En/(πa²), its value at an eigenvalue, the bright-state weight equals the Lorentzian envelope a²/(En² + a² + (πa²/b)²). -/
theorem weight_at_eigenvalue_eq_lorentzian_envelope (a b En : ℝ) (ha : 0 < a) (hb : 0 < b) (hEn : 0 < En) :
    1 / (1 + (π * a / b) ^ 2 * (1 + (b * En / (π * a ^ 2)) ^ 2)) = a ^ 2 / (En ^ 2 + a ^ 2 + (π * a ^ 2 / b) ^ 2) := by
  field_simp
  ring

/-- The derivative of the counting function N with respect to the energy En, the local density of eigenvalues, is the ladder density 1/b plus the Lorentzian (a²/b)/(En² + Γ²/4). -/
theorem counting_function_deriv_eq_ladder_density_add_lorentzian (a b En : ℝ) (ha : 0 < a) (hb : 0 < b) (hEn : 0 < En) :
    deriv (fun En ↦ En / b + arctan (En * b / (π * a ^ 2)) / π - 1 / 2) En = 1 / b + a ^ 2 / b / (En ^ 2 + (π * a ^ 2 / b) ^ 2) := by
  have hder : HasDerivAt (fun En ↦ En / b + arctan (En * b / (π * a ^ 2)) / π - 1 / 2) _ En :=
    (((hasDerivAt_id' _).div_const b).fun_add ((((hasDerivAt_id' _).mul_const b).div_const (π * a ^ 2)).arctan.div_const π)).sub_const (1 / 2)
  rw [hder.deriv]
  field_simp
  ring

/-- The weight envelope a²/(En² + a² + Γ²/4) times the local density of eigenvalues dN/dEn equals the Lorentzian (a²/b)/(En² + Γ²/4). -/
theorem envelope_mul_level_density_eq_lorentzian (a b En : ℝ) (ha : 0 < a) (hb : 0 < b) (hEn : 0 < En) :
    a ^ 2 / (En ^ 2 + a ^ 2 + (π * a ^ 2 / b) ^ 2) * deriv (fun En ↦ En / b + arctan (En * b / (π * a ^ 2)) / π - 1 / 2) En = a ^ 2 / b / (En ^ 2 + (π * a ^ 2 / b) ^ 2) := by
  have hder : HasDerivAt (fun En ↦ En / b + arctan (En * b / (π * a ^ 2)) / π - 1 / 2) _ En :=
    (((hasDerivAt_id' _).div_const b).fun_add ((((hasDerivAt_id' _).mul_const b).div_const (π * a ^ 2)).arctan.div_const π)).sub_const (1 / 2)
  rw [hder.deriv]
  field_simp
  ring

/-- The first-recurrence expression A(t) = exp(−gt/2) − g(t − T) exp(−g(t − T)/2) satisfies dA/dt = −(g/2)A(t) − g exp(−g(t − T)/2), the delay equation of the second period with the first-period exponential as its delayed term. -/
theorem first_recurrence_amplitude_satisfies_delay_equation (t g T : ℝ) (ht : 0 < t) (hg : 0 < g) (hT : 0 < T) :
    deriv (fun t ↦ exp ((-g) * t / 2) - g * (t - T) * exp ((-g) * (t - T) / 2)) t = (-(g / 2)) * (exp ((-g) * t / 2) - g * (t - T) * exp ((-g) * (t - T) / 2)) - g * exp ((-g) * (t - T) / 2) := by
  have hder : HasDerivAt (fun t ↦ exp ((-g) * t / 2) - g * (t - T) * exp ((-g) * (t - T) / 2)) _ t :=
    (((hasDerivAt_id' _).const_mul (-g)).div_const 2).exp.fun_sub ((((hasDerivAt_id' _).sub_const T).const_mul g).fun_mul ((((hasDerivAt_id' _).sub_const T).const_mul (-g)).div_const 2).exp)
  rw [hder.deriv]
  ring

end TheBixonJortnerModelLineWeights
